import Mathlib

/-!
# Limiting oxygen concentration when the lower flammability limit varies with inert gas

Fuel vapour, air and added inert gas form a mixture; all fractions are mole fractions. A mixture at the lower flammability limit burns completely and just reaches a threshold temperature that is the same for every inert gas.

y is the added inert fraction, a the oxygen fraction of air, n the moles of O₂ consumed per mole of fuel, and xs the limiting fuel fraction at y. q is the heat released per mole of fuel at the initial temperature. From there to the threshold, u, v, w and hair are the molar enthalpy rises of oxygen, nitrogen, inert gas and air, and p is that of the products from one mole of fuel.

For a limit L·(1 + s·y), L is its value in air and s its relative slope. Ln is the fuel fraction at the point of least oxygen, assumed stoichiometric; 1 + n/a is the reciprocal stoichiometric fuel fraction in air.
-/

open Real

namespace LimitingOxygenConcentrationWhenTheLower

/-- With the fuel fraction xs, the combustion heat left after warming the products equals the heat that warms the leftover oxygen, the nitrogen from the air and the added inert gas. -/
theorem limiting_fuel_fraction_satisfies_heat_balance (y a n u v w q p hair xs : ℝ) (hy : 0 < y) (ha : 0 < a) (hn : 0 < n) (hu : 0 < u)
    (hv : 0 < v) (hw : 0 < w) (hq : 0 < q) (hp : 0 < p) (hne : q - p + n * u + hair ≠ 0)
    (ehair : hair = a * u + (1 - a) * v)
    (exs : xs = (hair + y * (w - hair)) / (q - p + n * u + hair)) :
    xs * (q - p) = (a * (1 - xs - y) - n * xs) * u + (1 - a) * (1 - xs - y) * v + y * w := by
  subst exs ehair
  grind

/-- The limiting fuel fraction at added inert fraction y, divided by its value without added inert gas, is 1 + (w/hair − 1)·y. -/
theorem lower_limit_ratio_linear_in_inert_fraction (y a n u v w q p hair xs : ℝ) (hy : 0 < y) (ha : 0 < a) (hn : 0 < n) (hu : 0 < u)
    (hv : 0 < v) (hw : 0 < w) (hq : 0 < q) (hp : 0 < p) (hne : q - p + n * u + hair ≠ 0)
    (hne1 : (a * u + (1 - a) * v + 0 * (w - (a * u + (1 - a) * v))) / (q - p + n * u + (a * u + (1 - a) * v)) ≠ 0)
    (hne2 : q - p + n * u + (a * u + (1 - a) * v) ≠ 0) (hne3 : hair ≠ 0)
    (ehair : hair = a * u + (1 - a) * v)
    (exs : xs = (hair + y * (w - hair)) / (q - p + n * u + hair)) :
    xs / ((a * u + (1 - a) * v + 0 * (w - (a * u + (1 - a) * v))) / (q - p + n * u + (a * u + (1 - a) * v))) = 1 + (w / hair - 1) * y := by
  subst exs ehair
  grind

/-- For positive s, the fuel fraction Ln = L·(1 + s)/(1 + s·L·(1 + n/a)) equals the lower limit at the added inert fraction 1 − Ln·(1 + n/a) of the stoichiometric mixture. -/
theorem nose_fuel_fraction_satisfies_limit_equation (s L a n Ln : ℝ) (hs : 0 < s) (hL : 0 < L) (ha : 0 < a) (hn : 0 < n)
    (eLn : Ln = L * (1 + s) / (1 + s * L * (1 + n / a))) :
    Ln = L * (1 + s * (1 - Ln * (1 + n / a))) := by
  subst eLn
  field_simp
  ring

/-- The derivative of the limiting oxygen concentration n·L·(1 + s)/(1 + s·L·(1 + n/a)) with respect to s, taken at s = 0, is n·L·(1 − L·(1 + n/a)). -/
theorem deriv_limiting_oxygen_concentration_at_zero_slope (L a n : ℝ) (hL : 0 < L) (ha : 0 < a) (hn : 0 < n) (hne : 1 + 0 * L * (1 + n / a) ≠ 0) :
    deriv (fun s ↦ n * (L * (1 + s) / (1 + s * L * (1 + n / a)))) 0 = n * L * (1 - L * (1 + n / a)) := by
  have hder : HasDerivAt (fun s ↦ n * (L * (1 + s) / (1 + s * L * (1 + n / a)))) _ 0 :=
    ((((hasDerivAt_id' _).const_add 1).const_mul L).fun_div ((((hasDerivAt_id' _).mul_const L).mul_const (1 + n / a)).const_add 1) (by positivity)).const_mul n
  rw [hder.deriv]
  ring

end LimitingOxygenConcentrationWhenTheLower
